import Mathlib

/-!
# Two steps towards the Green–Kubo conductance of a model graphene–copper interface

Graphene at temperature Ta + e1 passes heat to copper at temperature Ta, classically and to first order in the bias e1. At each of N independent sites a carbon atom of mass m, damped at rate a by the sheet, is joined by a spring of stiffness K to a copper column acting as a dashpot of coefficient ζ. The bond's angular frequency is wq = √(K/m), and b = K/ζ is the relaxation rate due to the copper. Further, sh = (a + b)/2, dh = (a − b)/2, and Om = √(wq² − dh²) > 0 is the damped angular frequency.

For times t ≥ 0 the equilibrium autocorrelation of the power crossing the interface is N·(wq·k_B·Ta)²·exp(−2·sh·t)·(wq²·cos(2·Om·t) − dh²)/Om², with k_B Boltzmann's constant. Its integral from 0 to ∞, divided by k_B·Ta² and the area, is the conductance.
-/

open Real

namespace TwoStepsTowardsTheGreenKubo

/-- For Ta > 0, the derivative of the graphene's inverse temperature 1/(Ta + e1) with respect to the bias e1, at zero bias, is −1/Ta². -/
theorem inverse_temperature_derivative_at_zero_bias (Ta : ℝ) (hTa : 0 < Ta) (hne : Ta + 0 ≠ 0) :
    deriv (fun e1 ↦ 1 / (Ta + e1)) 0 = (-1) / Ta ^ 2 := by
  have hder : HasDerivAt (fun e1 ↦ 1 / (Ta + e1)) _ 0 :=
    (hasDerivAt_const _ 1).fun_div ((hasDerivAt_id' _).const_add Ta) (by positivity)
  rw [hder.deriv]
  ring

/-- For positive a, b and Om, the expression (wq²·sh/(2(sh² + Om²)) − dh²/(2·sh))/Om², which arises from integrating the power autocorrelation over positive times and omitting the factor N·(wq·k_B·Ta)², simplifies to a·b/((a + b)(a·b + wq²)). -/
theorem one_sided_power_correlation_expression_in_damping_rates (a b Om dh sh wq : ℝ) (ha : 0 < a) (hb : 0 < b) (hOm : 0 < Om)
    (hne : (a + b) * (a * b + wq ^ 2) ≠ 0) (edh : dh = (a - b) / 2) (esh : sh = (a + b) / 2)
    (ewq : wq = √(Om ^ 2 + dh ^ 2)) :
    (wq ^ 2 * sh / (2 * (sh ^ 2 + Om ^ 2)) - dh ^ 2 / (2 * sh)) / Om ^ 2 = a * b / ((a + b) * (a * b + wq ^ 2)) := by
  subst ewq esh edh
  field_simp
  rw [Real.sq_sqrt (by positivity)]
  ring

end TwoStepsTowardsTheGreenKubo
